import Mathlib

/-!
# Closed-shell determinant: electron pair count and the energy of a two-electron ion in one Slater function

Electrons move around fixed nuclei under a nonrelativistic, spin-free Hamiltonian, in atomic units. The state is a closed-shell Slater determinant: nn orthonormal spatial orbitals, each occupied with both spins, hold 2·nn electrons. Each orbital holds one electron pair, and any two different orbitals give four more.

In the two-electron case, such as Li⁺, there is one nucleus of charge Zs, and both electrons occupy the normalised Slater function (z³/π)^(1/2)·exp(−z·r), where z is the exponent and r the distance from the nucleus. Its integrals are taken as given: the one-electron energy (kinetic plus nuclear attraction) is z²/2 − Zs·z, and the Coulomb repulsion of the pair is 5z/8. Efun is the electronic energy at exponent z, given as z² − 2·Zs·z + 5z/8. All variables are real, and nn, z and Zs are assumed positive.
-/

open Real

namespace ClosedShellDeterminantElectronPairCount

/-- The nn pairs within orbitals, plus four pairs for each of the nn(nn − 1)/2 choices of two different orbitals, add up to N(N − 1)/2, the number of pairs among N = 2·nn electrons. -/
theorem orbital_pair_count_eq_electron_pair_count (nn : ℝ) (hnn : 0 < nn) :
    nn + 4 * nn * (nn - 1) / 2 = 2 * nn * (2 * nn - 1) / 2 := by
  ring

/-- Twice the one-electron energy z²/2 − Zs·z plus the pair repulsion 5z/8 equals the energy Efun = z² − 2·Zs·z + 5z/8. -/
theorem twice_one_electron_energy_plus_repulsion_eq_energy (z Zs Efun : ℝ) (hz : 0 < z) (hZs : 0 < Zs)
    (eEfun : Efun = z ^ 2 - 2 * Zs * z + 5 * z / 8) :
    2 * (z ^ 2 / 2 - Zs * z) + 5 * z / 8 = Efun := by
  subst eEfun
  ring

/-- At the exponent z = Zs − 5/16, the two-electron energy expression z² − 2·Zs·z + 5z/8 takes the value −(Zs − 5/16)². -/
theorem energy_at_screened_exponent_eq_neg_square (Zs : ℝ) (hZs : 0 < Zs) :
    (Zs - 5 / 16) ^ 2 - 2 * Zs * (Zs - 5 / 16) + 5 * (Zs - 5 / 16) / 8 = -(Zs - 5 / 16) ^ 2 := by
  ring

end ClosedShellDeterminantElectronPairCount
